import Mathlib

/-!
# Low-dose etch selectivity of two films and its crossover temperature

Two films at one temperature T are etched in cycles: a saturated modification pulse, then a removal pulse that strips modified sites independently with rate constant ka. After pulse time tp, the fraction exp(−ka·tp) remains. Far below saturation, film i etches at the rate Aᵢ·exp(−Eᵢ/kT), with A₂/A₁ and the activation energies Eᵢ independent of temperature; k is Boltzmann's constant. The low-dose selectivity S₀ is film 1's rate divided by film 2's.

The symbols are kt = kT, ea = E₁, de = E₂−E₁ and ll = ln(A₂/A₁). Thus ln S₀ = de/kt − ll, and the rates are equal at the crossover temperature T*, where kT* = de/ll. For two temperatures Ta and Tb with low-dose selectivities Sa and Sb, ua = 1/(kTa) and ub = 1/(kTb). All variables are assumed positive, so film 2 has the higher barrier and the larger prefactor.
-/

open Real

namespace LowDoseEtchSelectivityOfTwo

/-- The fraction exp(−ka·tp) of sites still modified has a derivative with respect to the pulse time equal to −ka times that fraction. -/
theorem modified_fraction_obeys_first_order_decay (ka tp : ℝ) (hka : 0 < ka) (htp : 0 < tp) :
    deriv (fun tp ↦ exp ((-ka) * tp)) tp = (-ka) * exp ((-ka) * tp) := by
  have hder : HasDerivAt (fun tp ↦ exp ((-ka) * tp)) _ tp :=
    ((hasDerivAt_id' _).const_mul (-ka)).exp
  rw [hder.deriv]
  ring

/-- The logarithm of the ratio of the two Arrhenius rates, film 1 over film 2, has the derivative −(E₂−E₁)/(kT)² with respect to kT. -/
theorem log_selectivity_deriv_wrt_thermal_energy (kt de ll ea : ℝ) (hkt : 0 < kt) (hde : 0 < de) (hll : 0 < ll) (hea : 0 < ea) :
    deriv (fun kt ↦ log (exp ((-ea) / kt) / (exp ll * exp ((-(ea + de)) / kt)))) kt = (-de) / kt ^ 2 := by
  have hder : HasDerivAt (fun kt ↦ log (exp ((-ea) / kt) / (exp ll * exp ((-(ea + de)) / kt)))) _ kt :=
    (((hasDerivAt_const _ (-ea)).fun_div (hasDerivAt_id' _) (by positivity)).exp.fun_div (((hasDerivAt_const _ (-(ea + de))).fun_div (hasDerivAt_id' _) (by positivity)).exp.const_mul (exp ll)) (by positivity)).log (by positivity)
  rw [hder.deriv]
  field_simp
  ring

/-- At the crossover kT* = de/ll, the derivative of ln S₀ with respect to kT equals −ln(A₂/A₁)/(kT*). -/
theorem log_selectivity_slope_at_crossover (de ll : ℝ) (hde : 0 < de) (hll : 0 < ll) :
    deriv (fun kt ↦ de / kt - ll) (de / ll) = (-ll) / (de / ll) := by
  have hder : HasDerivAt (fun kt ↦ de / kt - ll) _ (de / ll) :=
    ((hasDerivAt_const _ de).fun_div (hasDerivAt_id' _) (by positivity)).sub_const ll
  rw [hder.deriv]
  field_simp
  ring

/-- The low-dose selectivities at two temperatures satisfy (ln Sa)/(kTb) − (ln Sb)/(kTa) = (ln Sa − ln Sb)/(kT*). -/
theorem crossover_relation_from_two_selectivities (de ll ua ub : ℝ) (hde : 0 < de) (hll : 0 < ll) (hua : 0 < ua) (hub : 0 < ub) :
    (de * ua - ll) * ub - (de * ub - ll) * ua = ll / de * (de * ua - ll - (de * ub - ll)) := by
  field_simp
  ring

/-- At a fixed prefactor ratio, the derivative of ln(kT*) with respect to the barrier difference de is 1/de. -/
theorem log_crossover_deriv_wrt_barrier_difference (de ll : ℝ) (hde : 0 < de) (hll : 0 < ll) :
    deriv (fun de ↦ log (de / ll)) de = 1 / de := by
  have hder : HasDerivAt (fun de ↦ log (de / ll)) _ de :=
    ((hasDerivAt_id' _).div_const ll).log (by positivity)
  rw [hder.deriv]
  field_simp

/-- At a fixed barrier difference, the derivative of ln(kT*) with respect to ll = ln(A₂/A₁) is −1/ll. -/
theorem log_crossover_deriv_wrt_log_prefactor_ratio (de ll : ℝ) (hde : 0 < de) (hll : 0 < ll) :
    deriv (fun ll ↦ log (de / ll)) ll = (-1) / ll := by
  have hder : HasDerivAt (fun ll ↦ log (de / ll)) _ ll :=
    ((hasDerivAt_const _ de).fun_div (hasDerivAt_id' _) (by positivity)).log (by positivity)
  rw [hder.deriv]
  field_simp
  ring

end LowDoseEtchSelectivityOfTwo
